import Mathlib

/-!
# Reaction plane of O₂ and oxygen vacancies in a capped buried oxide

An oxide of thickness ds lies under a silicon cap of thickness Ls; z is the height above the substrate. Vacancies from the substrate and O₂ from above diffuse steadily in one dimension with constant diffusivities Dv and Do. Each O₂ annihilates two vacancies, so rapidly that both species meet only at a plane z = x.

As = Dv·Cv, Os = Do·Co and Bs = Do·Cg, where Cv is the vacancy concentration at z = 0, Co the O₂ concentration at z = ds, and Cg its value in equilibrium with the gas. For concentration profiles cv and co, u = Dv·cv − 2Do·co is linear: u(z) = As(1 − z/ds) − 2Os·z/ds. The cap is assumed to pass the O₂ flux J = (Gs/Ls)(1 − Co/Cg), with Gs a material constant, so 1/J = Ls/Gs + (ds − x)/Bs while x < ds. All parameters are positive.
-/

open Real

namespace ReactionPlaneOfOAndOxygen

/-- At the height x = ds·As/(As + 2Os), the terms As(1 − x/ds) and 2Os·x/ds are equal, so the linear profile u vanishes there. -/
theorem vacancy_and_oxygen_terms_balance_at_reaction_plane (As ds Os : ℝ) (hAs : 0 < As) (hds : 0 < ds) (hOs : 0 < Os) :
    As * (1 - ds * As / (As + 2 * Os) / ds) = 2 * Os * (ds * As / (As + 2 * Os)) / ds := by
  field_simp
  ring

/-- Half of −du/dz equals the downward O₂ flux Os/(ds − x), where x = ds·As/(As + 2Os) differs from ds. -/
theorem half_vacancy_flux_eq_oxygen_flux (z As ds Os : ℝ) (hz : 0 < z) (hAs : 0 < As) (hds : 0 < ds) (hOs : 0 < Os)
    (hne : ds - ds * As / (As + 2 * Os) ≠ 0) :
    (-deriv (fun z ↦ As * (1 - z / ds) - 2 * Os * z / ds) z) / 2 = Os / (ds - ds * As / (As + 2 * Os)) := by
  have hder : HasDerivAt (fun z ↦ As * (1 - z / ds) - 2 * Os * z / ds) _ z :=
    ((((hasDerivAt_id' _).div_const ds).const_sub 1).const_mul As).fun_sub (((hasDerivAt_id' _).const_mul (2 * Os)).div_const ds)
  rw [hder.deriv]
  field_simp
  ring

/-- For x = a + b·Ls, with a = As·ds/(As + 2Bs) and b = a·Bs/(Gs·ds), the vacancy flux As/x times the expression Ls/Gs + (ds − x)/Bs for the inverse O₂ flux equals 2. -/
theorem height_linear_in_cap_thickness_satisfies_flux_balance (As Bs Gs Ls ds : ℝ) (hAs : 0 < As) (hBs : 0 < Bs) (hGs : 0 < Gs) (hLs : 0 < Ls)
    (hds : 0 < ds) :
    As * (Ls / Gs + (ds - (As * ds / (As + 2 * Bs) + As * ds / (As + 2 * Bs) * Bs * Ls / (Gs * ds))) / Bs) / (As * ds / (As + 2 * Bs) + As * ds / (As + 2 * Bs) * Bs * Ls / (Gs * ds)) = 2 := by
  field_simp
  ring

end ReactionPlaneOfOAndOxygen
